import Mathlib

/-!
# Semenov thermal stability of a stored decomposing hydride: scaling and derivatives

A hydride decomposes exothermically in a closed rigid vessel (volume V, area A) at uniform temperature T. Premises: heat loss UA(T − Tx) with constant U, no depletion, heat Q released per mole, and Arrhenius rate per volume r(T) = r∞·exp(−Ex/(Rx·T)). Here Tx is the absolute ambient temperature, Ex the molar activation energy and Rx the gas constant.

The scaled temperature rise is th = (T − Tx)·Ex/(Rx·Tx²), and ep = Rx·Tx/Ex. Steady states satisfy g(th) = ψ, where g(th) = th·exp(−th/(1 + ep·th)) and ψ = V·Q·r(Tx)·Ex/(U·A·Rx·Tx²) is the Semenov number. At high activation energy (ep → 0), g becomes th·exp(−th). With xx = Ex/(Rx·Tx) and Bx = V·Q·r∞·Rx/(U·A·Ex), the Semenov number is ψ = Bx·xx²·exp(−xx). The variables th, Tx, Ex, Rx, ep, xx and Bx are taken positive.
-/

open Real

namespace SemenovThermalStabilityOfAStored

/-- At the temperature T = Tx + th·Rx·Tx²/Ex, the exponent (Ex/Rx)·(1/Tx − 1/T) of the Arrhenius rate relative to its ambient value equals th/(1 + (Rx·Tx/Ex)·th). -/
theorem arrhenius_exponent_in_scaled_temperature (th Tx Ex Rx : ℝ) (hth : 0 < th) (hTx : 0 < Tx) (hEx : 0 < Ex) (hRx : 0 < Rx) :
    Ex / Rx * (1 / Tx - 1 / (Tx + th * Rx * Tx ^ 2 / Ex)) = th / (1 + Rx * Tx / Ex * th) := by
  field_simp
  ring

/-- The high-activation-energy form of the steady-state function, g(th) = th·exp(−th), has derivative (1 − th)·exp(−th) with respect to the scaled temperature rise th. -/
theorem steady_state_function_derivative_at_high_activation_energy (th : ℝ) (hth : 0 < th) :
    deriv (fun th ↦ th * exp (-th)) th = (1 - th) * exp (-th) := by
  have hder : HasDerivAt (fun th ↦ th * exp (-th)) _ th :=
    (hasDerivAt_id' _).fun_mul (hasDerivAt_id' _).fun_neg.exp
  rw [hder.deriv]
  ring

/-- At fixed ep, the steady-state function g(th) = th·exp(−th/(1 + ep·th)) has logarithmic derivative g′/g = 1/th − 1/(1 + ep·th)² with respect to th. -/
theorem steady_state_function_log_derivative_at_finite_activation_energy (th ep : ℝ) (hth : 0 < th) (hep : 0 < ep) :
    deriv (fun th ↦ th * exp ((-th) / (1 + ep * th))) th / (th * exp ((-th) / (1 + ep * th))) = 1 / th - 1 / (1 + ep * th) ^ 2 := by
  have hder : HasDerivAt (fun th ↦ th * exp ((-th) / (1 + ep * th))) _ th :=
    (hasDerivAt_id' _).fun_mul ((hasDerivAt_id' _).fun_neg.fun_div (((hasDerivAt_id' _).const_mul ep).const_add 1) (by positivity)).exp
  rw [hder.deriv]
  field_simp
  ring

/-- At fixed Bx, the logarithm of the Semenov number ψ = Bx·xx²·exp(−xx) has derivative 2/xx − 1 with respect to the scaled inverse ambient temperature xx. -/
theorem semenov_number_log_derivative_in_inverse_ambient_temperature (xx Bx : ℝ) (hxx : 0 < xx) (hBx : 0 < Bx) :
    deriv (fun xx ↦ log (Bx * xx ^ 2 * exp (-xx))) xx = 2 / xx - 1 := by
  have hder : HasDerivAt (fun xx ↦ log (Bx * xx ^ 2 * exp (-xx))) _ xx :=
    ((((hasDerivAt_id' _).fun_pow 2).const_mul Bx).fun_mul (hasDerivAt_id' _).fun_neg.exp).log (by positivity)
  rw [hder.deriv]
  field_simp
  ring

end SemenovThermalStabilityOfAStored
